import Mathlib

/-!
# Bragg–Williams approximation for an Ising antiferromagnet: bond energy and single-spin probability

Ising spins S = ±1 occupy two sublattices, and each site has z neighbours, all on the other sublattice. A parallel neighbouring pair has energy +Js and an antiparallel pair −Js, with Js > 0. Reversing the sign convention on one sublattice defines spins σ with bond energy −Js·σᵢσⱼ. The Bragg–Williams trial distribution treats these spins as independent, with probabilities (1 + mᵢσᵢ)/2, where mᵢ is the local staggered magnetisation. A bond then has mean energy −Js·mᵢmⱼ.

The symbols ma, mb, mc, md are the values of mᵢ at four consecutive sites of a four-site ring (z = 2). For a common value m, minimising the trial free energy gives m = tanh x, where x = (z·Js·m + h)/kT is the molecular field divided by kT. Here h is the staggered field in energy units, k is Boltzmann's constant and T is the temperature.
-/

open Real

namespace BraggWilliamsApproximationForAnIsing

/-- On a four-site ring with positive local staggered magnetisations, the mean bond energy of independent spins equals −z·Js/2 (with z = 2) times the sum of the squared magnetisations, plus Js/2 times the sum of the squared differences between neighbouring magnetisations. -/
theorem four_site_ring_bond_energy_eq_site_terms_plus_squared_differences (ma mb mc md Js : ℝ) (hma : 0 < ma) (hmb : 0 < mb) (hmc : 0 < mc) (hmd : 0 < md)
    (hJs : 0 < Js) :
    (-Js) * (ma * mb + mb * mc + mc * md + md * ma) = (-2) * Js / 2 * (ma ^ 2 + mb ^ 2 + mc ^ 2 + md ^ 2) + Js / 2 * ((ma - mb) ^ 2 + (mb - mc) ^ 2 + (mc - md) ^ 2 + (md - ma) ^ 2) := by
  ring

/-- For x > 0 and staggered magnetisation m = tanh x, the probability (1 + m)/2 of σ = +1 equals the normalised Boltzmann weight eˣ/(2 cosh x) of a single spin in the molecular field. -/
theorem spin_probability_eq_boltzmann_weight_in_molecular_field (x : ℝ) (hx : 0 < x) :
    (1 + tanh x) / 2 = exp x / (2 * cosh x) := by
  simp only [Real.sinh_eq, Real.cosh_eq, Real.tanh_eq_sinh_div_cosh]
  field_simp
  ring

end BraggWilliamsApproximationForAnIsing
